import Mathlib

/-!
# Sensitivity of the back-to-front transmission of a layer stack

Light travels along the normal through a stack of plane, linear layers. The transfer matrix with elements m11, m12, m21, m22 gives the electric-field amplitudes (forward wave, backward wave) in the front medium from those in the back medium. For light incident from the back only, the amplitude transmission to the front is TT = m22 − m21·m12/m11.

In the scattering description, section A stands in front of section B. Their back-to-front amplitude transmissions are sA and sB, qA is the amplitude reflection of A for light incident from its back, and rB that of B for light incident from its front. Together the sections have the back-to-front amplitude transmission TS = sA·sB/(1 − qA·rB). The matrix elements and section coefficients, complex in general, are taken here as real and positive.
-/

open Real

namespace SensitivityOfTheBackToFront

/-- The relative change of the back-to-front transmission per relative change of m22, with the other matrix elements fixed, is m11·m22 divided by the determinant of the transfer matrix. -/
theorem relative_sensitivity_of_transmission_to_m22 (m11 m12 m21 m22 TT : ℝ) (hm11 : 0 < m11) (hm12 : 0 < m12) (hm21 : 0 < m21)
    (hm22 : 0 < m22) (hne : TT ≠ 0) (hne1 : m11 * m22 - m12 * m21 ≠ 0)
    (eTT : TT = m22 - m21 * m12 / m11) :
    deriv (fun m22 ↦ m22 - m21 * m12 / m11) m22 * m22 / TT = m11 * m22 / (m11 * m22 - m12 * m21) := by
  subst eTT
  have hder : HasDerivAt (fun m22 ↦ m22 - m21 * m12 / m11) _ m22 :=
    (hasDerivAt_id' _).sub_const (m21 * m12 / m11)
  rw [hder.deriv]
  field_simp

/-- The derivative of the back-to-front transmission m22 − m21·m12/m11 with respect to m11, multiplied by m11, equals m21·m12/m11. -/
theorem transmission_change_per_relative_change_of_m11 (m11 m12 m21 m22 : ℝ) (hm11 : 0 < m11) (hm12 : 0 < m12) (hm21 : 0 < m21) (hm22 : 0 < m22) :
    deriv (fun m11 ↦ m22 - m21 * m12 / m11) m11 * m11 = m21 * m12 / m11 := by
  have hder : HasDerivAt (fun m11 ↦ m22 - m21 * m12 / m11) _ m11 :=
    ((hasDerivAt_const _ (m21 * m12)).fun_div (hasDerivAt_id' _) (by positivity)).const_sub m22
  rw [hder.deriv]
  field_simp
  ring

/-- The relative change of the back-to-front transmission of two joined sections per relative change of the reflection qA, with the other coefficients fixed, is qA·rB/(1 − qA·rB). -/
theorem relative_sensitivity_of_composed_transmission_to_reflection (sA sB qA rB TS : ℝ) (hsA : 0 < sA) (hsB : 0 < sB) (hqA : 0 < qA) (hrB : 0 < rB)
    (hne : 1 - qA * rB ≠ 0) (hne1 : TS ≠ 0) (eTS : TS = sA * sB / (1 - qA * rB)) :
    deriv (fun qA ↦ sA * sB / (1 - qA * rB)) qA * qA / TS = qA * rB / (1 - qA * rB) := by
  subst eTS
  have hder : HasDerivAt (fun qA ↦ sA * sB / (1 - qA * rB)) _ qA :=
    (hasDerivAt_const _ (sA * sB)).fun_div (((hasDerivAt_id' _).mul_const rB).const_sub 1) hne
  rw [hder.deriv]
  field_simp
  ring

end SensitivityOfTheBackToFront
